import Mathlib

/-!
# Boundary conditions of the atom density profile in a closed side arm

Atoms dilute in an inert carrier gas diffuse, with diffusivity D and no flow, along a tube closed by a flat cap. The state is steady, the density n is uniform over the cross-section, and recombination on the side wall removes atoms at the first-order rate k, so Dn″ = kn. The cap removes hₑn atoms per unit area and time.

In the theorems, xs is the distance x from the mouth, LL is the arm length L, aa is the inverse decay length a = √(k/D), and bb is the cap number β = hₑ/(Da). The parameters aa, LL and bb are positive. With n₀ the density at the mouth, the profile considered is

n(x)/n₀ = [cosh a(L − x) + β sinh a(L − x)]/[cosh aL + β sinh aL].

The theorems check its conditions at both ends.
-/

open Real

namespace BoundaryConditionsOfTheAtomDensity

/-- At the mouth of the arm, x = 0, the relative density n(x)/n₀ equals 1. -/
theorem profile_equals_one_at_mouth (aa LL bb : ℝ) (haa : 0 < aa) (hLL : 0 < LL) (hbb : 0 < bb) :
    (cosh (aa * (LL - 0)) + bb * sinh (aa * (LL - 0))) / (cosh (aa * LL) + bb * sinh (aa * LL)) = 1 := by
  field_simp
  ring

/-- At the cap, x = L, minus the derivative of n(x)/n₀ with respect to x equals aβ times n(L)/n₀. With hₑ = Daβ, this is the condition −Dn′(L) = hₑn(L) that the arriving diffusive flux equals the rate of removal at the cap. -/
theorem profile_satisfies_cap_flux_condition (aa LL bb : ℝ) (haa : 0 < aa) (hLL : 0 < LL) (hbb : 0 < bb) :
    -deriv (fun xs ↦ (cosh (aa * (LL - xs)) + bb * sinh (aa * (LL - xs))) / (cosh (aa * LL) + bb * sinh (aa * LL))) LL = aa * bb * ((cosh (aa * (LL - LL)) + bb * sinh (aa * (LL - LL))) / (cosh (aa * LL) + bb * sinh (aa * LL))) := by
  have hder : HasDerivAt (fun xs ↦ (cosh (aa * (LL - xs)) + bb * sinh (aa * (LL - xs))) / (cosh (aa * LL) + bb * sinh (aa * LL))) _ LL :=
    ((((hasDerivAt_id' _).const_sub LL).const_mul aa).cosh.fun_add ((((hasDerivAt_id' _).const_sub LL).const_mul aa).sinh.const_mul bb)).div_const (cosh (aa * LL) + bb * sinh (aa * LL))
  rw [hder.deriv]
  simp
  ring

end BoundaryConditionsOfTheAtomDensity
